import Mathlib

/-!
# Screened interaction and second-order self-energy of a four-site Hubbard ring in G₀W₀

A four-site Hubbard ring with hopping −1 and band ε_k = −2 cos k is treated at zero temperature in G₀W₀. The on-site interaction U acts also between equal spins. The Hartree–Fock reference has two electrons in k = 0, and the chemical potential is U/4 − 1.

In the first theorem, b is U, w is the imaginary-axis frequency ν, and a is the transition energy Δ_q = ε_q − ε₀ for q ≠ 0. The polarization P₀ = −a/(w² + a²) and the screened interaction W₀ = U/(1 − UP₀) are taken as given.

In the others, z is the self-energy's frequency argument, measured from the chemical potential and taken real. The given functions s1 and s2 are the coefficients of U² in the correlation self-energy at k = ±π/2 and k = π; r1 and r2 are these coefficients with their negative-frequency pole factored out.
-/

open Real

namespace ScreenedInteractionAndSecondOrderSelf

/-- For positive frequency ν, transition energy Δ_q and interaction U, the screened interaction minus the bare one is W₀ − U = −U²Δ_q/(ν² + Δ_q² + UΔ_q). -/
theorem screened_minus_bare_interaction_eq (w a b : ℝ) (hw : 0 < w) (ha : 0 < a) (hb : 0 < b) :
    b / (1 + b * a / (w ^ 2 + a ^ 2)) - b = (-b ^ 2) * a / (w ^ 2 + a ^ 2 + b * a) := by
  field_simp
  ring

/-- For z ≠ −3 and z ≠ 5, the second-order self-energy coefficient at k = ±π/2, s1 = [1/(z + 3) + 2/(z − 5)]/8, multiplied by z + 3 equals r1 = [1 + 2(z + 3)/(z − 5)]/8. -/
theorem second_order_self_energy_at_half_pi_pole_factorization (z r1 s1 : ℝ) (hne : z - 5 ≠ 0) (hne1 : z + 3 ≠ 0)
    (er1 : r1 = (1 + 2 * (z + 3) / (z - 5)) / 8) (es1 : s1 = (1 / (z + 3) + 2 / (z - 5)) / 8) :
    r1 = (z + 3) * s1 := by
  subst es1 er1
  field_simp

/-- For z ≠ −5 and z ≠ 3, the second-order self-energy coefficient at k = π, s2 = [2/(z − 3) + 1/(z + 5)]/8, multiplied by z + 5 equals r2 = [1 + 2(z + 5)/(z − 3)]/8. -/
theorem second_order_self_energy_at_pi_pole_factorization (z r2 s2 : ℝ) (hne : z - 3 ≠ 0) (hne1 : z + 5 ≠ 0)
    (er2 : r2 = (1 + 2 * (z + 5) / (z - 3)) / 8) (es2 : s2 = (2 / (z - 3) + 1 / (z + 5)) / 8) :
    r2 = (z + 5) * s2 := by
  subst es2 er2
  field_simp
  ring

end ScreenedInteractionAndSecondOrderSelf
